import Mathlib

/-!
# Free energy and field–temperature line of the valence transition in the mean-field Falicov–Kimball model

In the mean-field Falicov–Kimball model, a fraction n of sites has promoted an f electron, at cost Es, into a band with constant density of states rs (per site, both spins). Gs is the on-site f–band repulsion, th is k_BT, and q0, q1 are the unpromoted and promoted degeneracies. The free energy per site Fs, without n-independent terms, is taken as given. mixn is minus the mixing entropy over k_B; As and hs are abbreviations defined below.

In a field B, the unpromoted state is a singlet and the promoted state a multiplet with angular momentum Jq, degeneracy rr, Landé factor g_J and partition function Zx, where x = g_Jμ_BB/(k_BT). The coexistence line has coordinates tx = T/T_v and bx = B/B₀, with T_v its zero-field temperature and B₀ its zero-temperature field; dx expresses the distance from the origin.
-/

open Real

namespace FreeEnergyAndFieldTemperatureLine

/-- The free energy Fs = Es·n + n²/(2·rs) − Gs·n² + th·(mixn − n·ln(q1/q0)) equals the linear term hs·n plus As·n(1−n) + th·mixn. Here As = Gs − 1/(2·rs), the tilt is hs = Es − As − th·ln(q1/q0), and mixn = n·ln n + (1−n)·ln(1−n). -/
theorem free_energy_eq_tilt_plus_symmetric_part (n Es Gs rs th q0 q1 As mixn Fs hs : ℝ) (hn : 0 < n) (hEs : 0 < Es) (hGs : 0 < Gs)
    (hrs : 0 < rs) (hth : 0 < th) (hq0 : 0 < q0) (hq1 : 0 < q1)
    (eAs : As = Gs - 1 / (2 * rs)) (emixn : mixn = n * log n + (1 - n) * log (1 - n))
    (eFs : Fs = Es * n + n ^ 2 / (2 * rs) - Gs * n ^ 2 + th * (mixn - n * log (q1 / q0)))
    (ehs : hs = Es - As - th * log (q1 / q0)) :
    Fs = hs * n + As * n * (1 - n) + th * mixn := by
  subst ehs eFs emixn eAs
  ring

/-- For Jq = 7/2, x > 0 and ln Zx ≠ 0, take the point of the coexistence line with scaled temperature tx = ln rr / ln Zx and scaled field bx = Jq·x / ln Zx. The square of dx = √((ln rr)² + Jq²·x²) / ln Zx equals tx² + bx², the squared distance of this point from the origin. -/
theorem coexistence_line_distance_sq_eq_sum_of_squares (x Jq Zx bx rr dx tx : ℝ) (hx : 0 < x) (hne : log Zx ≠ 0) (eJq : Jq = 7 / 2)
    (eZx : Zx = sinh ((2 * Jq + 1) * x / 2) / sinh (x / 2)) (ebx : bx = Jq * x / log Zx)
    (err : rr = 2 * Jq + 1) (edx : dx = √((log rr) ^ 2 + Jq ^ 2 * x ^ 2) / log Zx)
    (etx : tx = log rr / log Zx) :
    dx ^ 2 = tx ^ 2 + bx ^ 2 := by
  subst etx edx err ebx eZx eJq
  field_simp
  rw [Real.sq_sqrt (by positivity)]
  ring

end FreeEnergyAndFieldTemperatureLine
